import Mathlib

/-!
# Thermionic barrier cooler: transport coefficients and figure of merit

Two contacts are separated by a barrier layer. Electrons cross it without scattering or tunnelling; their band is parabolic and their occupation above the barrier has the Maxwell form. Lattice heat flows in parallel, contact resistances are left out, and the response is linear.

T is the absolute temperature, ph the barrier height as an energy from the electrochemical potential to the barrier top, kk the Boltzmann constant, q the elementary charge and a the effective Richardson constant. A voltage vv raises the electrochemical potential of the emitting contact by q·vv. Gs is the electrical conductance per area and Ss the magnitude of the thermopower.

The reduced barrier height is b = ph/(kk·T). With K_L the lattice heat conductance per area, lam = q·K_L/(kk·a·T²). The figure of merit is zT = (b + 2)²/(2 + lam·exp b).
-/

open Real

namespace ThermionicBarrierCoolerTransportCoefficientsAnd

/-- The derivative of the emitted current density with respect to the voltage vv, taken at vv = 0, is the conductance per area Gs. -/
theorem deriv_emission_current_voltage_eq_conductance (T ph kk q a Gs : ℝ) (hT : 0 < T) (hph : 0 < ph) (hkk : 0 < kk) (hq : 0 < q) (ha : 0 < a)
    (eGs : Gs = q * a * T * exp ((-ph) / (kk * T)) / kk) :
    deriv (fun vv ↦ a * T ^ 2 * exp ((-(ph - q * vv)) / (kk * T))) 0 = Gs := by
  subst eGs
  have hder : HasDerivAt (fun vv ↦ a * T ^ 2 * exp ((-(ph - q * vv)) / (kk * T))) _ 0 :=
    ((((hasDerivAt_id' _).const_mul q).const_sub ph).fun_neg.div_const (kk * T)).exp.const_mul (a * T ^ 2)
  rw [hder.deriv]
  field_simp
  ring

/-- At fixed barrier height, the derivative of the emitted current density with respect to temperature is the conductance per area times the thermopower, Gs·Ss. -/
theorem deriv_emission_current_temperature_eq_conductance_mul_thermopower (T ph kk q a Gs Ss : ℝ) (hT : 0 < T) (hph : 0 < ph) (hkk : 0 < kk) (hq : 0 < q)
    (ha : 0 < a) (eGs : Gs = q * a * T * exp ((-ph) / (kk * T)) / kk)
    (eSs : Ss = kk / q * (ph / (kk * T) + 2)) :
    deriv (fun T ↦ a * T ^ 2 * exp ((-ph) / (kk * T))) T = Gs * Ss := by
  subst eSs eGs
  have hder : HasDerivAt (fun T ↦ a * T ^ 2 * exp ((-ph) / (kk * T))) _ T :=
    (((hasDerivAt_id' _).fun_pow 2).const_mul a).fun_mul ((hasDerivAt_const _ (-ph)).fun_div ((hasDerivAt_id' _).const_mul kk) (by positivity)).exp
  rw [hder.deriv]
  field_simp
  ring

/-- The temperature derivative of the emitted heat flux at fixed barrier height, less the term Gs·Ss²·T, equals 2·(kk/q)²·Gs·T. This difference is the electronic heat conductance per area at zero current. -/
theorem electronic_heat_conductance_at_zero_current (T ph kk q a Gs Ss : ℝ) (hT : 0 < T) (hph : 0 < ph) (hkk : 0 < kk) (hq : 0 < q)
    (ha : 0 < a) (eGs : Gs = q * a * T * exp ((-ph) / (kk * T)) / kk)
    (eSs : Ss = kk / q * (ph / (kk * T) + 2)) :
    deriv (fun T ↦ a * T ^ 2 * exp ((-ph) / (kk * T)) * (ph + 2 * kk * T) / q) T - Gs * Ss ^ 2 * T = 2 * (kk / q) ^ 2 * Gs * T := by
  subst eSs eGs
  have hder : HasDerivAt (fun T ↦ a * T ^ 2 * exp ((-ph) / (kk * T)) * (ph + 2 * kk * T) / q) _ T :=
    (((((hasDerivAt_id' _).fun_pow 2).const_mul a).fun_mul ((hasDerivAt_const _ (-ph)).fun_div ((hasDerivAt_id' _).const_mul kk) (by positivity)).exp).fun_mul (((hasDerivAt_id' _).const_mul (2 * kk)).const_add ph)).div_const q
  rw [hder.deriv]
  field_simp
  ring

/-- At fixed lam, the derivative of ln zT with respect to the reduced barrier height b is (4 − b·lam·exp b)/((b + 2)·(2 + lam·exp b)). -/
theorem deriv_log_figure_of_merit_reduced_barrier (b lam : ℝ) (hb : 0 < b) (hlam : 0 < lam) :
    deriv (fun b ↦ log ((b + 2) ^ 2 / (2 + lam * exp b))) b = (4 - b * lam * exp b) / ((b + 2) * (2 + lam * exp b)) := by
  have hder : HasDerivAt (fun b ↦ log ((b + 2) ^ 2 / (2 + lam * exp b))) _ b :=
    ((((hasDerivAt_id' _).add_const 2).fun_pow 2).fun_div (((hasDerivAt_id' _).exp.const_mul lam).const_add 2) (by positivity)).log (by positivity)
  rw [hder.deriv]
  field_simp
  ring

end ThermionicBarrierCoolerTransportCoefficientsAnd
